import Mathlib

/-!
# Thermal strain and stress in a thin elastic ribbon

A thin, flat elastic ribbon with free edges at y = ±c is in plane stress. Its temperature varies only along its axis x; y is the transverse coordinate from the midline, a the constant thermal expansion coefficient and Y the Young's modulus along the axis.

For the linear temperature T0 + g·x, measured from the stress-free reference, the axial displacement is a(T0·x + g(x² − y²)/2) and the transverse one a(T0·y + g·x·y).

For a constant second derivative kap of temperature with respect to x, sig is the axial stress in the uncut ribbon and sigh that in the half 0 ≤ y ≤ c after slitting along the whole midline.

For the second derivative kap·cos(k·x), the ribbon is isotropic and the Airy stress function is f(y)·cos(k·x).

The hypotheses take x, y, a, T0, g, c, Y, kap and k as positive.
-/

open Real

namespace ThermalStrainAndStressInA

/-- For the linear temperature profile, the derivative of the transverse displacement with respect to y equals the free thermal strain a(T0 + g·x). -/
theorem transverse_strain_eq_thermal_strain (x y a T0 g : ℝ) (hx : 0 < x) (hy : 0 < y) (ha : 0 < a) (hT0 : 0 < T0) (hg : 0 < g) :
    deriv (fun y ↦ a * (T0 * y + g * x * y)) y = a * (T0 + g * x) := by
  have hder : HasDerivAt (fun y ↦ a * (T0 * y + g * x * y)) _ y :=
    (((hasDerivAt_id' _).const_mul T0).fun_add ((hasDerivAt_id' _).const_mul (g * x))).const_mul a
  rw [hder.deriv]
  ring

/-- For the displacements given for the linear temperature profile, the in-plane shear strain is zero. -/
theorem shear_strain_eq_zero (x y a T0 g : ℝ) (hx : 0 < x) (hy : 0 < y) (ha : 0 < a) (hT0 : 0 < T0) (hg : 0 < g) :
    deriv (fun y ↦ a * (T0 * x + g * (x ^ 2 - y ^ 2) / 2)) y + deriv (fun x ↦ a * (T0 * y + g * x * y)) x = 0 := by
  have hder1 : HasDerivAt (fun y ↦ a * (T0 * x + g * (x ^ 2 - y ^ 2) / 2)) _ y :=
    ((((((hasDerivAt_id' _).fun_pow 2).const_sub (x ^ 2)).const_mul g).div_const 2).const_add (T0 * x)).const_mul a
  have hder2 : HasDerivAt (fun x ↦ a * (T0 * y + g * x * y)) _ x :=
    ((((hasDerivAt_id' _).const_mul g).mul_const y).const_add (T0 * y)).const_mul a
  rw [hder1.deriv, hder2.deriv]
  ring

/-- The axial stress in the slit half minus that in the uncut ribbon is Y·a·kap·c/2 times y − c/2, the signed coordinate measured from the centre line of that half. -/
theorem stress_change_on_slitting (y c Y a kap sig sigh : ℝ) (hy : 0 < y) (hc : 0 < c) (hY : 0 < Y) (ha : 0 < a)
    (hkap : 0 < kap) (esig : sig = Y * a * kap * (c ^ 2 - 3 * y ^ 2) / 6)
    (esigh : sigh = Y * a * kap * (c ^ 2 / 4 - 3 * (y - c / 2) ^ 2) / 6) :
    sigh - sig = Y * a * kap * c * (y - c / 2) / 2 := by
  subst esigh esig
  ring

/-- For the alternating temperature curvature, the derivative of the Airy amplitude f with respect to y is zero at the edge y = c. -/
theorem deriv_airy_amplitude_at_edge_eq_zero (c Y a kap k : ℝ) (hc : 0 < c) (hY : 0 < Y) (ha : 0 < a) (hkap : 0 < kap) (hk : 0 < k) :
    deriv (fun y ↦ (-(Y * a * kap / k ^ 4)) * (1 - ((sinh (k * c) + k * c * cosh (k * c)) * cosh (k * y) - sinh (k * c) * k * y * sinh (k * y)) / (k * c + sinh (k * c) * cosh (k * c)))) c = 0 := by
  have hder : HasDerivAt (fun y ↦ (-(Y * a * kap / k ^ 4)) * (1 - ((sinh (k * c) + k * c * cosh (k * c)) * cosh (k * y) - sinh (k * c) * k * y * sinh (k * y)) / (k * c + sinh (k * c) * cosh (k * c)))) _ c :=
    ((((((hasDerivAt_id' _).const_mul k).cosh.const_mul (sinh (k * c) + k * c * cosh (k * c))).fun_sub (((hasDerivAt_id' _).const_mul (sinh (k * c) * k)).fun_mul ((hasDerivAt_id' _).const_mul k).sinh)).div_const (k * c + sinh (k * c) * cosh (k * c))).const_sub 1).const_mul (-(Y * a * kap / k ^ 4))
  rw [hder.deriv]
  ring

end ThermalStrainAndStressInA
